import Mathlib

/-!
# Depolarisation field of a ferroelectric film on a dielectric buffer

A uniformly polarised ferroelectric film lies on a linear dielectric buffer, and the stack is short-circuited. The layers are wide and uniform, with no free charge in them or at their interface. The displacement is e0·ef·Ef + P in the film and e0·ei·Ei in the buffer.

df and di are the thicknesses of film and buffer, ef and ei their relative permittivities (for the film, that of the linear response without the switchable polarisation), and e0 is the vacuum permittivity. P is the switchable polarisation; Ef and Ei are the fields in film and buffer. P, Ef and Ei are counted positive from film to buffer. U is the field energy per area, including the linear dielectric response but not the internal energy of the switchable polarisation. Ec is the coercive field (a positive magnitude), and q = Pr − e0·ef·Ec, where Pr is the remanent polarisation.
-/

open Real

namespace DepolarisationFieldOfAFerroelectricFilm

/-- With the depolarisation field in the film and the corresponding field in the buffer, the field energy per area of the stack is P²·di·df / (2·e0·(ef·di + ei·df)). -/
theorem field_energy_per_area_eq (df di ef ei e0 P Ef Ei U : ℝ) (hdf : 0 < df) (hdi : 0 < di) (hef : 0 < ef)
    (hei : 0 < ei) (he0 : 0 < e0) (hP : 0 < P)
    (eEf : Ef = (-P) * di / (e0 * (ef * di + ei * df)))
    (eEi : Ei = P * df / (e0 * (ef * di + ei * df)))
    (eU : U = e0 * ef * Ef ^ 2 * df / 2 + e0 * ei * Ei ^ 2 * di / 2) :
    U = P ^ 2 * di * df / (2 * e0 * (ef * di + ei * df)) := by
  subst eU eEi eEf
  field_simp

/-- The field in the film equals minus the derivative of the field energy per area with respect to the polarisation, divided by the film thickness. -/
theorem film_field_eq_neg_deriv_energy_div_thickness (df di ef ei e0 P Ef : ℝ) (hdf : 0 < df) (hdi : 0 < di) (hef : 0 < ef) (hei : 0 < ei)
    (he0 : 0 < e0) (hP : 0 < P) (eEf : Ef = (-P) * di / (e0 * (ef * di + ei * df))) :
    (-deriv (fun P ↦ e0 * ef * ((-P) * di / (e0 * (ef * di + ei * df))) ^ 2 * df / 2 + e0 * ei * (P * df / (e0 * (ef * di + ei * df))) ^ 2 * di / 2) P) / df = Ef := by
  subst eEf
  have hder : HasDerivAt (fun P ↦ e0 * ef * ((-P) * di / (e0 * (ef * di + ei * df))) ^ 2 * df / 2 + e0 * ei * (P * df / (e0 * (ef * di + ei * df))) ^ 2 * di / 2) _ P :=
    (((((((hasDerivAt_id' _).fun_neg.mul_const di).div_const (e0 * (ef * di + ei * df))).fun_pow 2).const_mul (e0 * ef)).mul_const df).div_const 2).fun_add (((((((hasDerivAt_id' _).mul_const df).div_const (e0 * (ef * di + ei * df))).fun_pow 2).const_mul (e0 * ei)).mul_const di).div_const 2)
  rw [hder.deriv]
  grind

/-- The derivative of the depolarisation field's magnitude with respect to the buffer thickness, at fixed polarisation, is P·ei·df / (e0·(ef·di + ei·df)²). -/
theorem deriv_depolarisation_field_magnitude_buffer_thickness (df di ef ei e0 P : ℝ) (hdf : 0 < df) (hdi : 0 < di) (hef : 0 < ef) (hei : 0 < ei)
    (he0 : 0 < e0) (hP : 0 < P) :
    deriv (fun di ↦ -((-P) * di / (e0 * (ef * di + ei * df)))) di = P * ei * df / (e0 * (ef * di + ei * df) ^ 2) := by
  have hder : HasDerivAt (fun di ↦ -((-P) * di / (e0 * (ef * di + ei * df)))) _ di :=
    (((hasDerivAt_id' _).const_mul (-P)).fun_div ((((hasDerivAt_id' _).const_mul ef).add_const (ei * df)).const_mul e0) (by positivity)).fun_neg
  rw [hder.deriv]
  field_simp
  ring

/-- For a film with the remanent polarisation e0·ef·Ec + q on a buffer of thickness e0·ei·df·Ec / q, the magnitude of the depolarisation field equals the coercive field. -/
theorem depolarisation_field_eq_coercive_at_critical_buffer_thickness (df ef ei e0 Ec q : ℝ) (hdf : 0 < df) (hef : 0 < ef) (hei : 0 < ei) (he0 : 0 < e0)
    (hEc : 0 < Ec) (hq : 0 < q) :
    -((-(e0 * ef * Ec + q)) * (e0 * ei * df * Ec / q) / (e0 * (ef * (e0 * ei * df * Ec / q) + ei * df))) = Ec := by
  field_simp

end DepolarisationFieldOfAFerroelectricFilm
